import Mathlib

/-!
# Reaction rates in the Brusselator and the Lengyel–Epstein model

Two models of reacting species x and y, or X and Y, are considered. The scaled Brusselator has the net rates A − (B + 1)x + x²y for x and Bx − x²y for y, with positive constants A and B and the steady state x = A, y = B/A.

In the Lengyel–Epstein model, X is supplied at the constant rate k1 and converted to Y at the rate k2·X. Four X and one Y are consumed together at the rate k3·XY/(w + X²) per Y, with a constant w > 0. The scaled concentrations u and v are defined by X = √w·u and Y = (k2·w/k3)·v. With s = k1/(5·k2·√w) and b = k3/(k2·√w), the scaled net rates are 5s − u − 4uv/(1 + u²) for u and b(u − uv/(1 + u²)) for v. The steady state is u = s, v = 1 + s².
-/

open Real

namespace ReactionRatesInTheBrusselatorAnd

/-- In the Brusselator, the derivative of the net rate of x with respect to y, at the steady state, is A². -/
theorem brusselator_x_rate_deriv_y (A B : ℝ) (hA : 0 < A) (hB : 0 < B) :
    deriv (fun y ↦ A - (B + 1) * A + A ^ 2 * y) (B / A) = A ^ 2 := by
  have hder : HasDerivAt (fun y ↦ A - (B + 1) * A + A ^ 2 * y) _ (B / A) :=
    ((hasDerivAt_id' _).const_mul (A ^ 2)).const_add (A - (B + 1) * A)
  rw [hder.deriv]
  ring

/-- In the Brusselator, the derivative of the net rate of y with respect to y, at the steady state, is −A². -/
theorem brusselator_y_rate_deriv_y (A B : ℝ) (hA : 0 < A) (hB : 0 < B) :
    deriv (fun y ↦ B * A - A ^ 2 * y) (B / A) = -A ^ 2 := by
  have hder : HasDerivAt (fun y ↦ B * A - A ^ 2 * y) _ (B / A) :=
    ((hasDerivAt_id' _).const_mul (A ^ 2)).const_sub (B * A)
  rw [hder.deriv]
  ring

/-- In the scaled Lengyel–Epstein model, the derivative of the net rate of u with respect to v, at the steady state, is −4s/(1 + s²). -/
theorem lengyel_epstein_u_rate_deriv_v (s : ℝ) (hs : 0 < s) :
    deriv (fun v ↦ 5 * s - s - 4 * s * v / (1 + s ^ 2)) (1 + s ^ 2) = (-4) * s / (1 + s ^ 2) := by
  have hder : HasDerivAt (fun v ↦ 5 * s - s - 4 * s * v / (1 + s ^ 2)) _ (1 + s ^ 2) :=
    (((hasDerivAt_id' _).const_mul (4 * s)).div_const (1 + s ^ 2)).const_sub (5 * s - s)
  rw [hder.deriv]
  ring

/-- In the scaled Lengyel–Epstein model, the derivative of the net rate of v with respect to v, at the steady state, is −bs/(1 + s²). -/
theorem lengyel_epstein_v_rate_deriv_v (b s : ℝ) (hb : 0 < b) (hs : 0 < s) :
    deriv (fun v ↦ b * (s - s * v / (1 + s ^ 2))) (1 + s ^ 2) = (-b) * s / (1 + s ^ 2) := by
  have hder : HasDerivAt (fun v ↦ b * (s - s * v / (1 + s ^ 2))) _ (1 + s ^ 2) :=
    ((((hasDerivAt_id' _).const_mul s).div_const (1 + s ^ 2)).const_sub s).const_mul b
  rw [hder.deriv]
  ring

end ReactionRatesInTheBrusselatorAnd
